import Mathlib

/-!
# Replica exchange: the swap term and the sum of the noise temperatures

Two particles in the same periodic potential, with energies U₁ and U₂, swap temperatures T₁ and T₂. Under label +, particle 1 holds T₁; under −, particle 2 does. The label leaves ± at rate νa±, with a₊/a₋ = e^Δ, Δ = (β₁−β₂)(U₁−U₂) and βₖ = 1/(k_B Tₖ). At frozen positions, + has probability w = 1/(1+e^Δ). The joint densities of positions and label are p₊ = wP+q and p₋ = (1−w)P−q, where P is the position density and q the departure from local balance.

In the first theorem, d = Δ, av = a₋, Pv = P and qv = q. In the second, x and y are the particles' angles, Ux = U₁, Uy = U₂, b1 = β₁, b2 = β₂, Dl = Δ and ws = w; Th1 = k_BΘ₁ and Th2 = k_BΘ₂, where Θᵢ is particle i's noise temperature at infinitely fast swapping.
-/

open Real

namespace ReplicaExchangeTheSwapTermAnd

/-- For positive a₋ and P, with a₊ = a₋e^Δ, the swap term a₊p₊ − a₋p₋ equals (a₊ + a₋)q. -/
theorem swap_term_proportional_to_departure_from_local_balance (d av Pv qv : ℝ) (hav : 0 < av) (hPv : 0 < Pv) :
    av * exp d * (Pv / (1 + exp d) + qv) - av * ((1 - 1 / (1 + exp d)) * Pv - qv) = av * (1 + exp d) * qv := by
  field_simp
  ring

/-- In the model torsion potential U(x) = (1 − cos x)/4 + (1 − cos 3x)/2, the noise temperatures Θ₁ = wT₁ + (1−w)T₂ and Θ₂ = wT₂ + (1−w)T₁ satisfy k_BΘ₁ + k_BΘ₂ = 1/β₁ + 1/β₂ at every pair of angles. -/
theorem noise_temperatures_sum_to_bath_temperatures (x y b1 b2 Ux Uy Dl ws Th1 Th2 : ℝ) (hb1 : 0 < b1) (hb2 : 0 < b2)
    (eUx : Ux = (1 - cos x) / 4 + (1 - cos (3 * x)) / 2)
    (eUy : Uy = (1 - cos y) / 4 + (1 - cos (3 * y)) / 2) (eDl : Dl = (b1 - b2) * (Ux - Uy))
    (ews : ws = 1 / (1 + exp Dl)) (eTh1 : Th1 = ws / b1 + (1 - ws) / b2)
    (eTh2 : Th2 = ws / b2 + (1 - ws) / b1) :
    Th1 + Th2 = 1 / b1 + 1 / b2 := by
  subst eTh2 eTh1 ews eDl eUy eUx
  ring

end ReplicaExchangeTheSwapTermAnd
